import Mathlib

/-!
# Capacitance of a spacer with a void: a trial field and the error of an estimate between two bounds

A linear, isotropic, charge-free dielectric spacer with a void and insulated sides lies between two flat electrodes. Trial flux densities give a lower bound on its capacitance C, and trial potentials give an upper bound. These bounds are taken as given: ca is the lower and cb the upper, both positive. C is estimated by their harmonic mean C_est = 2·ca·cb/(ca + cb), with relative error C_est/C − 1. Write δ = (cb − ca)/(cb + ca).

In the first theorem, x is the coordinate across the spacer and y a coordinate along the electrodes, both dimensionless. Ey abbreviates the number exp(3y² − 2y³) and is not a field component. The function ψ = (1 − x)/(x·Ey + 1 − x) is an example of a trial potential, equal to 1 at x = 0 and 0 at x = 1. The symbol fieldx stands for Ey/(x·Ey + 1 − x)².
-/

open Real

namespace CapacitanceOfASpacerWithA

/-- For positive x and y with x·Ey + 1 − x ≠ 0, the field component −∂ψ/∂x of the potential ψ = (1 − x)/(x·Ey + 1 − x), taken at fixed y, equals Ey/(x·Ey + 1 − x)². -/
theorem neg_x_derivative_of_trial_potential (x y Ey fieldx : ℝ) (hx : 0 < x) (hy : 0 < y) (hne : (x * Ey + 1 - x) ^ 2 ≠ 0)
    (hne1 : x * exp (3 * y ^ 2 - 2 * y ^ 3) + 1 - x ≠ 0)
    (eEy : Ey = exp (3 * y ^ 2 - 2 * y ^ 3)) (efieldx : fieldx = Ey / (x * Ey + 1 - x) ^ 2) :
    -deriv (fun x ↦ (1 - x) / (x * exp (3 * y ^ 2 - 2 * y ^ 3) + 1 - x)) x = fieldx := by
  subst efieldx eEy
  have hder : HasDerivAt (fun x ↦ (1 - x) / (x * exp (3 * y ^ 2 - 2 * y ^ 3) + 1 - x)) _ x :=
    ((hasDerivAt_id' _).const_sub 1).fun_div ((((hasDerivAt_id' _).mul_const (exp (3 * y ^ 2 - 2 * y ^ 3))).add_const 1).fun_sub (hasDerivAt_id' _)) hne1
  rw [hder.deriv]
  ring

/-- If the capacitance equals the lower bound ca, the relative error of the harmonic-mean estimate is δ = (cb − ca)/(cb + ca). -/
theorem relative_error_of_estimate_at_lower_bound (ca cb : ℝ) (hca : 0 < ca) (hcb : 0 < cb) :
    2 * ca * cb / (ca + cb) / ca - 1 = (cb - ca) / (cb + ca) := by
  field_simp
  ring

/-- If the capacitance equals the upper bound cb, the relative error of the harmonic-mean estimate is −δ = −(cb − ca)/(cb + ca). -/
theorem relative_error_of_estimate_at_upper_bound (ca cb : ℝ) (hca : 0 < ca) (hcb : 0 < cb) :
    2 * ca * cb / (ca + cb) / cb - 1 = (-(cb - ca)) / (cb + ca) := by
  field_simp
  ring

end CapacitanceOfASpacerWithA
